import Mathlib

/-!
# Thickness dependence of the RC delay of a wire between two neighbours and two planes

A rectangular wire has length Ls, width ws, thickness ts and resistivity rs. It runs between two identical neighbours, each across a gap ss, and two conducting planes, each across a gap hs, in a dielectric of absolute permittivity es. Neighbours and planes stay at constant potential, and facing surfaces are parallel-plate capacitors without fringing. Wire and neighbours change thickness together; the other dimensions and material parameters stay fixed.

The resistance is R = rs·Ls/(ws·ts). The capacitance is C = Cv + Cl, with vertical part Cv = 2·es·ws·Ls/hs and lateral part Cl = 2·es·ts·Ls/ss. For an ideal voltage step at one end, with the other end open and no inductance or leakage, the Elmore delay is taken as RC/2.

In the last theorem, va and la are Cv and Cl at nominal thickness, and dd is the fractional thickness increase. All variables are positive.
-/

open Real

namespace ThicknessDependenceOfTheRcDelay

/-- The delay RC/2 equals rs·es·Ls²·(1/(hs·ts) + 1/(ws·ss)). The term from the vertical capacitance falls as 1/ts, and the term from the lateral capacitance is independent of the thickness. -/
theorem delay_eq_vertical_term_add_lateral_term (Ls ws ts ss hs rs es : ℝ) (hLs : 0 < Ls) (hws : 0 < ws) (hts : 0 < ts) (hss : 0 < ss)
    (hhs : 0 < hs) (hrs : 0 < rs) (hes : 0 < es) :
    rs * Ls / (ws * ts) * (2 * es * ws * Ls / hs + 2 * es * ts * Ls / ss) / 2 = rs * es * Ls ^ 2 * (1 / (hs * ts) + 1 / (ws * ss)) := by
  field_simp

/-- The logarithmic sensitivity of RC to thickness, ts·d ln(RC)/d ts, equals −Cv/(Cv + Cl), minus the vertical share of the capacitance. -/
theorem log_sensitivity_of_rc_to_thickness (Ls ws ts ss hs rs es : ℝ) (hLs : 0 < Ls) (hws : 0 < ws) (hts : 0 < ts) (hss : 0 < ss)
    (hhs : 0 < hs) (hrs : 0 < rs) (hes : 0 < es) :
    ts * deriv (fun ts ↦ log (rs * Ls / (ws * ts) * (2 * es * ws * Ls / hs + 2 * es * ts * Ls / ss))) ts = (-(2 * es * ws * Ls / hs)) / (2 * es * ws * Ls / hs + 2 * es * ts * Ls / ss) := by
  have hder : HasDerivAt (fun ts ↦ log (rs * Ls / (ws * ts) * (2 * es * ws * Ls / hs + 2 * es * ts * Ls / ss))) _ ts :=
    (((hasDerivAt_const _ (rs * Ls)).fun_div ((hasDerivAt_id' _).const_mul ws) (by positivity)).fun_mul (((((hasDerivAt_id' _).const_mul (2 * es)).mul_const Ls).div_const ss).const_add (2 * es * ws * Ls / hs))).log (by positivity)
  rw [hder.deriv]
  field_simp
  ring

/-- When a thickness increase by the fraction dd > 0 divides the resistance by 1 + dd and multiplies the lateral capacitance by 1 + dd, the relative change in delay is −va/(va + la)·dd/(1 + dd). -/
theorem relative_delay_change_for_thickness_increase (dd va la : ℝ) (hdd : 0 < dd) (hva : 0 < va) (hla : 0 < la) :
    (va + la * (1 + dd)) / ((1 + dd) * (va + la)) - 1 = (-va) / (va + la) * dd / (1 + dd) := by
  field_simp
  ring

end ThicknessDependenceOfTheRcDelay
